import Mathlib

/-!
# Elastic anisotropy in trench-induced layout stress: isotropic and cubic crystals

Trench edges load a transistor's active area as surface line forces on a homogeneous elastic half-space in plane strain (channel along x, depth z). The coordinate planes are mirror planes. With Voigt stiffnesses cᵢⱼ in this frame and Δ = c₁₁c₃₃−c₁₃², an Airy mode exp(−skz)·sin(kx) with dimensionless decay constant s obeys the characteristic equation
c₃₃s⁴ − (Δ/c₅₅−2c₁₃)s² + c₁₁ = 0.
The surface stress σₓₓ is K times the isotropic one, where
K² = [Δ/(c₃₃c₅₅) − 2c₁₃/c₃₃ + 2√(c₁₁/c₃₃)]/4.
Both relations are taken as given. For an isotropic solid, lam and mu are the Lamé constants. For a cubic crystal with cube-axis stiffnesses C₁₁, C₁₂, C₄₄, rs is the ratio C₁₂/C₁₁ and es is the anisotropy 1−(C₁₁−C₁₂)/(2C₄₄). With a (001) surface, in units of C₁₁, c₃₃ = 1, c₁₃ = rs and c₅₅ = (1−rs)/(2(1−es)).
-/

open Real

namespace ElasticAnisotropyInTrenchInducedLayout

/-- For an isotropic solid, with c₁₁ = c₃₃ = lam + 2·mu, c₁₃ = lam and c₅₅ = mu, and for positive s, lam and mu, the characteristic quartic for the decay constant equals (lam + 2·mu)(s² − 1)². -/
theorem isotropic_characteristic_quartic_factors (s lam mu : ℝ) (hs : 0 < s) (hlam : 0 < lam) (hmu : 0 < mu) :
    (lam + 2 * mu) * s ^ 4 - (((lam + 2 * mu) ^ 2 - lam ^ 2) / mu - 2 * lam) * s ^ 2 + (lam + 2 * mu) = (lam + 2 * mu) * (s ^ 2 - 1) ^ 2 := by
  field_simp
  ring

/-- For a [100] channel on the (001) surface of a cubic crystal, where c₁₁ = 1 in units of C₁₁, the expression for K² reduces to 1 − (1 + rs)·es/2. Here rs and es are positive and different from 1. -/
theorem stress_factor_squared_for_100_channel (rs es : ℝ) (hrs : 0 < rs) (hes : 0 < es) (hne : (1 - rs) / (2 * (1 - es)) ≠ 0)
    (hne1 : 2 * (1 - es) ≠ 0) :
    ((1 - rs ^ 2) / ((1 - rs) / (2 * (1 - es))) - 2 * rs + 2) / 4 = 1 - (1 + rs) * es / 2 := by
  grind

/-- For a [110] channel on the (001) surface of a cubic crystal, where c₁₁ = (1 + rs)/2 + c₅₅ in units of C₁₁, the expression for K² reduces to 1/2 − (1 + 2·rs)·es/4 + (1/2)·√(1 + (1 − rs)·es/(2(1 − es))). Here rs and es are positive and different from 1. -/
theorem stress_factor_squared_for_110_channel (rs es : ℝ) (hrs : 0 < rs) (hes : 0 < es) (hne : (1 - rs) / (2 * (1 - es)) ≠ 0)
    (hne1 : 2 * (1 - es) ≠ 0) :
    (((1 + rs) / 2 + (1 - rs) / (2 * (1 - es)) - rs ^ 2) / ((1 - rs) / (2 * (1 - es))) - 2 * rs + 2 * √((1 + rs) / 2 + (1 - rs) / (2 * (1 - es)))) / 4 = 1 / 2 - (1 + 2 * rs) * es / 4 + √(1 + (1 - rs) * es / (2 * (1 - es))) / 2 := by
  grind

end ElasticAnisotropyInTrenchInducedLayout
